import Mathlib

/-!
# Electric field in a superjunction with charge imbalance

A superjunction is a periodic stack of n and p pillars, each of width d and length L. The coordinate x runs across the pillars, with the n pillar at 0 < x < d and the p pillar at −d < x < 0; y runs along them from the drain end (y = 0) to the body end (y = L). The pillars are uniformly doped and fully depleted. The lateral field depends only on x and vanishes at the pillar centres; the axial field depends only on y.

N is the mean of the net donor density in the n pillar and the net acceptor density na in the p pillar, and dN is the donor density minus the acceptor density. q is the elementary charge, ep the permittivity, Em the axial field at y = L, and Exs = q·N·d/(2·ep) the magnitude of the lateral field at the junction x = 0.
-/

open Real

namespace ElectricFieldInASuperjunctionWith

/-- The x-derivative of the p pillar's lateral field formula and the y-derivative of the axial field formula add up to −q·na/ep, the p pillar's charge density divided by the permittivity. The lateral formula is evaluated at positive x, on its linear continuation beyond the p pillar. -/
theorem gauss_law_for_p_pillar_field_formulas (x y d L N q ep Em dN na : ℝ) (hx : 0 < x) (hy : 0 < y) (hd : 0 < d) (hL : 0 < L)
    (hN : 0 < N) (hq : 0 < q) (hep : 0 < ep) (hEm : 0 < Em) (ena : na = N - dN / 2) :
    deriv (fun x ↦ (-q) * N * (x + d / 2) / ep) x + deriv (fun y ↦ Em - q * dN / (2 * ep) * (L - y)) y = (-q) * na / ep := by
  subst ena
  have hder1 : HasDerivAt (fun x ↦ (-q) * N * (x + d / 2) / ep) _ x :=
    (((hasDerivAt_id' _).add_const (d / 2)).const_mul ((-q) * N)).div_const ep
  have hder2 : HasDerivAt (fun y ↦ Em - q * dN / (2 * ep) * (L - y)) _ y :=
    (((hasDerivAt_id' _).const_sub L).const_mul (q * dN / (2 * ep))).const_sub Em
  rw [hder1.deriv, hder2.deriv]
  ring

/-- At the junction x = 0, the lateral field formula of the n pillar gives −Exs. -/
theorem n_pillar_lateral_field_at_junction (d N q ep Exs : ℝ) (hd : 0 < d) (hN : 0 < N) (hq : 0 < q) (hep : 0 < ep)
    (eExs : Exs = q * N * d / (2 * ep)) :
    q * N * (0 - d / 2) / ep = -Exs := by
  subst eExs
  ring

/-- At the junction x = 0, the lateral field formula of the p pillar gives −Exs. -/
theorem p_pillar_lateral_field_at_junction (d N q ep Exs : ℝ) (hd : 0 < d) (hN : 0 < N) (hq : 0 < q) (hep : 0 < ep)
    (eExs : Exs = q * N * d / (2 * ep)) :
    (-q) * N * (0 + d / 2) / ep = -Exs := by
  subst eExs
  ring

/-- The lateral field formula of the n pillar at x = d gives the same value as that of the p pillar at x = −d, one period away. -/
theorem lateral_field_matches_across_period (d N q ep : ℝ) (hd : 0 < d) (hN : 0 < N) (hq : 0 < q) (hep : 0 < ep) :
    q * N * (d - d / 2) / ep = (-q) * N * ((-d) + d / 2) / ep := by
  ring

end ElectricFieldInASuperjunctionWith
